import Mathlib

/-!
# Valence band edges of a wurtzite nitride at Γ

An unstrained wurtzite nitride without external fields has three valence doublets at k = 0, one Γ9 and two Γ7. They are described in a closed space of three orbital states, transforming like x, y and z (z along the c axis), each with spin up or down. The Hamiltonian is H = D1·Lz² + D2·Lzσz + D3·(Lxσx + Lyσy), with dimensionless orbital matrices L for one unit of angular momentum and Pauli matrices σ for the spin.

Electron energies are counted upwards from the z-like level without spin-orbit coupling. D1 is the height of the x- and y-like level above it, and D2 and D3 are the spin-orbit parameters in H. The variable x in the polynomials is an energy. D1, D2, D3 and x are taken as positive. The Γ9 energy is D1 + D2, and the Γ7 energies are the roots of x² − (D1 − D2)x − 2·D3².
-/

open Real

namespace ValenceBandEdgesOfAWurtzite

/-- The cubic polynomial for the three doublet energies is the product of the linear Γ9 factor and the Γ7 quadratic. -/
theorem doublet_cubic_eq_gamma9_factor_mul_gamma7_quadratic (D1 D2 D3 x : ℝ) (hD1 : 0 < D1) (hD2 : 0 < D2) (hD3 : 0 < D3) (hx : 0 < x) :
    x ^ 3 - 2 * D1 * x ^ 2 + (D1 ^ 2 - D2 ^ 2 - 2 * D3 ^ 2) * x + 2 * D3 ^ 2 * (D1 + D2) = (x - D1 - D2) * (x ^ 2 - (D1 - D2) * x - 2 * D3 ^ 2) := by
  ring

/-- At the Γ9 energy D1 + D2, the Γ7 quadratic has the value 2·(D2·(D1 + D2) − D3²). -/
theorem gamma7_quadratic_at_gamma9_energy (D1 D2 D3 : ℝ) (hD1 : 0 < D1) (hD2 : 0 < D2) (hD3 : 0 < D3) :
    (D1 + D2) ^ 2 - (D1 - D2) * (D1 + D2) - 2 * D3 ^ 2 = 2 * (D2 * (D1 + D2) - D3 ^ 2) := by
  ring

end ValenceBandEdgesOfAWurtzite
